import Mathlib

/-!
# Mean-field Curie temperature of a thin Ising film: algebraic steps

A ferromagnetic Ising film has N identical layers, two free surfaces and one nearest-neighbour exchange constant J. Each site has za neighbours in its own layer and zb in each adjacent layer. The following relations are taken as given.

In mean-field theory, the Curie temperature is J/k_B (k_B is Boltzmann's constant) times za + 2·zb·cos(π/(N+1)), the largest eigenvalue of the N×N tridiagonal matrix A with diagonal entries za and adjacent entries zb. Its fractional reduction from the bulk value is 4·zb·sin²x/(za+2·zb), where x = π/(2(N+1)). Squaring 0 < x−x³/6 ≤ sin x bounds this reduction from below.

For a simple cubic film (za=4, zb=1), mu = λ−4, where λ is the variable of the characteristic polynomial Dₖ = det(λI−A) for k layers. These polynomials obey Dₖ = mu·Dₖ₋₁ − Dₖ₋₂, with D₁ = mu and D₂ = mu²−1.
-/

open Real

namespace MeanFieldCurieTemperatureOfA

/-- For positive za and zb, the eigenvalue expression za + 2·zb·cos(π/(N+1)) at N = 1 equals za, the number of neighbours within the layer. -/
theorem monolayer_eigenvalue_eq_in_layer_coordination (za zb : ℝ) (hza : 0 < za) (hzb : 0 < zb) :
    za + 2 * zb * cos (π / (1 + 1)) = za := by
  norm_num

/-- For x > 0, the square of x − x³/6, the cubic approximation to sin x, equals x²(1 − x²/3) plus the term x⁶/36. -/
theorem square_of_cubic_sine_approximation (x : ℝ) (hx : 0 < x) :
    (x - x ^ 3 / 6) ^ 2 = x ^ 2 * (1 - x ^ 2 / 3) + x ^ 6 / 36 := by
  ring

/-- For mu > 0, the recurrence step mu·D₂ − D₁ for the simple cubic film, with D₂ = mu² − 1 and D₁ = mu, gives the three-layer polynomial D₃ = mu³ − 2·mu. -/
theorem three_layer_determinant_recurrence_step (mu : ℝ) (hmu : 0 < mu) :
    mu * (mu ^ 2 - 1) - mu = mu ^ 3 - 2 * mu := by
  ring

/-- For mu > 0, the recurrence step mu·D₃ − D₂, with D₃ = mu³ − 2·mu and D₂ = mu² − 1, gives the four-layer polynomial D₄ = mu⁴ − 3·mu² + 1. -/
theorem four_layer_determinant_recurrence_step (mu : ℝ) (hmu : 0 < mu) :
    mu * (mu ^ 3 - 2 * mu) - (mu ^ 2 - 1) = mu ^ 4 - 3 * mu ^ 2 + 1 := by
  ring

/-- For mu > 0, the recurrence step mu·D₄ − D₃, with D₄ = mu⁴ − 3·mu² + 1 and D₃ = mu³ − 2·mu, gives the five-layer polynomial D₅ = mu⁵ − 4·mu³ + 3·mu. -/
theorem five_layer_determinant_recurrence_step (mu : ℝ) (hmu : 0 < mu) :
    mu * (mu ^ 4 - 3 * mu ^ 2 + 1) - (mu ^ 3 - 2 * mu) = mu ^ 5 - 4 * mu ^ 3 + 3 * mu := by
  ring

end MeanFieldCurieTemperatureOfA
